import Mathlib

/-!
# Two steps toward the viscous resistance of a metal nanocontact with a density dip

A steady current flows along z through a metal contact of constant cross-section A, with electron density n and velocity uniform across it. In linear response, the assumed viscous Vignale–Kohn stress (zero bulk viscosity) adds the resistance R_dyn = (4/(3e²A)) ∫ η (dn/dz)²/n⁴ dz, with e the elementary charge. The model viscosity is η = κħn, with κ constant, and the density is n = n₀/(1 + b/cosh²x). Here n₀ is the density far from the dip, b the depth parameter, and x = z/L the position in units of the dip's length scale L. Thus 1 + b/cosh²x is n₀/n. With t = tanh x and cc = (1 + b)/b, R_dyn is proportional to 4b ∫ t²(1 − t²)/(cc − t²) dt, taken from −1 to 1. The theorems are two steps in evaluating the resistance integral.
-/

open Real

namespace TwoStepsTowardTheViscousResistance

/-- For x > 0 and b > 0, the squared x-derivative of n₀/n = 1 + b/cosh²x equals the squared x-derivative of n/n₀ multiplied by (n₀/n)⁴. -/
theorem sq_deriv_inverse_density_eq_sq_deriv_density_div_fourth_power (x b : ℝ) (hx : 0 < x) (hb : 0 < b) :
    (deriv (fun x ↦ 1 + b / (cosh x) ^ 2) x) ^ 2 = (deriv (fun x ↦ 1 / (1 + b / (cosh x) ^ 2)) x) ^ 2 * (1 + b / (cosh x) ^ 2) ^ 4 := by
  have hder1 : HasDerivAt (fun x ↦ 1 + b / (cosh x) ^ 2) _ x :=
    ((hasDerivAt_const _ b).fun_div ((hasDerivAt_id' _).cosh.fun_pow 2) (by positivity)).const_add 1
  have hder2 : HasDerivAt (fun x ↦ 1 / (1 + b / (cosh x) ^ 2)) _ x :=
    (hasDerivAt_const _ 1).fun_div (((hasDerivAt_const _ b).fun_div ((hasDerivAt_id' _).cosh.fun_pow 2) (by positivity)).const_add 1) (by positivity)
  rw [hder1.deriv, hder2.deriv]
  field_simp
  ring

/-- For t > 0, cc > 0 and cc ≠ t², the integrand t²(1 − t²)/(cc − t²) of the viscous resistance equals the polynomial t² + cc − 1 minus the fraction cc(cc − 1)/(cc − t²). -/
theorem resistance_integrand_polynomial_division (t cc : ℝ) (ht : 0 < t) (hcc : 0 < cc) (hne : cc - t ^ 2 ≠ 0) :
    t ^ 2 * (1 - t ^ 2) / (cc - t ^ 2) = t ^ 2 + cc - 1 - cc * (cc - 1) / (cc - t ^ 2) := by
  field_simp
  ring

end TwoStepsTowardTheViscousResistance
